import Mathlib

/-!
# Weibit plateau from random weak spots in a gate dielectric: two steps in bounding the slope

A stressed gate dielectric fails when its bulk or any weak spot breaks down, all independently. The number of spots is Poisson distributed with mean m. Spots and bulk follow Weibull laws with shape parameters bw and bb and characteristic times τ_w and τ_b. A spot survives to time t with probability exp(−z), where z = (t/τ_w)^bw. The bulk survives with probability exp(−H_b), where H_b = (t/τ_b)^bb is its cumulative hazard. Put B = H_b/m.

With S the device's survival probability, the Weibit W = ln(−ln S) has slope dW/d(ln t) = (bw·z·exp(−z)+bb·B)/(1−exp(−z)+B). W stays within a tolerance e1 of the plateau level ln(m) in the window where 1−exp(−z) ≥ exp(−e1) and B ≤ exp(e1)−1.

The theorems are steps in bounding the slope there. In the second, z stands for its value at the window's start, −ln(1−exp(−e1)), which the bound requires to be at least 1.
-/

open Real

namespace WeibitPlateauFromRandomWeakSpots

/-- For z > 0, the factor z·exp(−z) in the spot term of the Weibit slope has derivative (1 − z)·exp(−z) with respect to z. -/
theorem deriv_spot_factor_of_weibit_slope (z : ℝ) (hz : 0 < z) :
    deriv (fun z ↦ z * exp (-z)) z = (1 - z) * exp (-z) := by
  have hder : HasDerivAt (fun z ↦ z * exp (-z)) _ z :=
    (hasDerivAt_id' _).fun_mul (hasDerivAt_id' _).fun_neg.exp
  rw [hder.deriv]
  ring

/-- For positive bw, bb, e1 and z, the expression for the slope bound on the plateau, exp(e1)·[bw·z·(1 − exp(−e1)) + bb·(exp(e1) − 1)], equals (exp(e1) − 1)·(bw·z + bb·exp(e1)). -/
theorem plateau_slope_bound_expression_factors (bw bb e1 z : ℝ) (hbw : 0 < bw) (hbb : 0 < bb) (he1 : 0 < e1) (hz : 0 < z) :
    exp e1 * (bw * z * (1 - exp (-e1)) + bb * (exp e1 - 1)) = (exp e1 - 1) * (bw * z + bb * exp e1) := by
  simp only [Real.exp_add, Real.exp_sub, Real.exp_neg]
  field_simp

end WeibitPlateauFromRandomWeakSpots
